# Ballistic electronic heat current through a fully open channel at a common chemical potential

Two metallic contacts, one hot and one cold, are joined by a wire so short and clean that electrons cross it without scattering. No voltage is applied, yet energy flows. How much heat passes per unit time?

Treat the electrons as non-interacting. The hot and cold contacts have temperatures $T_h$ and $T_c$, a common chemical potential $\mu$, and Fermi functions $f_h$ and $f_c$. For one spin-resolved channel with transmission one at every energy, the Landauer expression for the heat current is

$$J=\frac1h\int_{-\infty}^{\infty}(E-\mu)\,\bigl(f_h(E)-f_c(E)\bigr)\,dE ,$$

where $h$ is Planck's constant. This expression is assumed; the theorems below evaluate its integral. The Boltzmann constant is one, so temperatures are energies, and the energy axis has no band edges.

```lean
import Mathlib

open MeasureTheory Set
open scoped Real

namespace BallisticHeatCurrent

noncomputable section
```

The Fermi function $f_{T,\mu}(E)$ is `fermi T μ E`.

```lean
/-- Fermi function of a reservoir at temperature `T > 0` and chemical potential `μ`,
with the Boltzmann constant set to one. -/
def fermi (T μ E : ℝ) : ℝ := 1 / (1 + Real.exp ((E - μ) / T))
```

The zero-temperature step $\theta_\mu(E)$ is `filled μ E`. It equals one at $E=\mu$, a choice that affects no integral.

```lean
/-- Zero-temperature occupation: levels up to `μ` are filled, the others are empty. -/
def filled (μ E : ℝ) : ℝ := if E ≤ μ then 1 else 0
```

The name `excitation` stands for the function $g(x)=|x|/(1+e^{|x|})$ of a dimensionless energy $x$.

```lean
/-- Excitation energy `|x|` times its thermal occupation, at reduced energy `x`. -/
def excitation (x : ℝ) : ℝ := |x| / (1 + Real.exp |x|)
```

## (a) An alternating sum

Show that
$$\sum_{n=0}^{\infty}\frac{(-1)^n}{(n+1)^2}=\frac{\pi^2}{12}.$$

Without signs the sum is $\pi^2/6$. The odd indices $n=2k+1$ have denominators $4(k+1)^2$ and contribute $\pi^2/24$. The even indices contribute the rest, $s=\pi^2/6-\pi^2/24=\pi^2/8$. The alternating sum is therefore $\pi^2/8-\pi^2/24=\pi^2/12$.

In Lean, `HasSum` says that the series converges to the stated value. The odd part is `ho`, the even part is `hs`, and `HasSum.even_add_odd` joins them, first without and then with the signs.

```lean
/-- The alternating sum of inverse squares is `π² / 12`. -/
theorem alternating_sum :
    HasSum (fun n : ℕ => (-1 : ℝ) ^ n / ((n : ℝ) + 1) ^ 2) (π ^ 2 / 12) := by
  have ha : HasSum (fun n : ℕ => 1 / ((n : ℝ) + 1) ^ 2) (π ^ 2 / 6) := by
    simpa using (hasSum_nat_add_iff' 1).mpr hasSum_zeta_two
  -- the even denominators carry a quarter of the full sum
  have ho : HasSum (fun k : ℕ => 1 / (((2 * k + 1 : ℕ) : ℝ) + 1) ^ 2) (π ^ 2 / 6 / 4) := by
    have e : (fun k : ℕ => 1 / (((2 * k + 1 : ℕ) : ℝ) + 1) ^ 2)
        = fun k : ℕ => 1 / ((k : ℝ) + 1) ^ 2 / 4 := by
      funext k
      push_cast
      rw [div_div]
      congr 1
      ring
    rw [e]
    exact ha.div_const 4
  obtain ⟨s, hs⟩ : Summable (fun k : ℕ => 1 / (((2 * k : ℕ) : ℝ) + 1) ^ 2) :=
    ha.summable.comp_injective (i := fun k : ℕ => 2 * k) (fun a b h => by
      have h' : 2 * a = 2 * b := h
      omega)
  have hO := (HasSum.even_add_odd (f := fun n : ℕ => 1 / ((n : ℝ) + 1) ^ 2) hs ho).unique ha
  have h : ∀ k : ℕ, (-1 : ℝ) ^ (2 * k + 1) = -1 := fun k => Odd.neg_one_pow ⟨k, rfl⟩
  rw [show π ^ 2 / 12 = s + -(π ^ 2 / 6 / 4) by linarith]
  exact HasSum.even_add_odd (f := fun n : ℕ => (-1 : ℝ) ^ n / ((n : ℝ) + 1) ^ 2)
    (by simp only [pow_mul, neg_one_sq, one_pow]; exact hs)
    (by simp only [h, neg_div]; exact ho.neg)
```

## (b) The first-order Fermi integral

Show that
$$\int_0^\infty\frac{x}{1+e^x}\,dx=\frac{\pi^2}{12}.$$

For $x>0$ we have $e^{-x}<1$, and the geometric series gives
$$\frac{x}{1+e^x}=\frac{x e^{-x}}{1+e^{-x}}=\sum_{n=0}^\infty(-1)^n x e^{-(n+1)x}.$$
Each integral is $\int_0^\infty x e^{-(n+1)x}dx=1/(n+1)^2$. The integrals of the absolute values have a finite sum, so integration term by term is allowed, and (a) gives the value.

The individual integrals are `hI`, those of the absolute values are `hn`, and `hasSum_integral_of_summable_integral_norm` makes the exchange. Lean assigns the integral zero to a non-integrable function, so a nonzero value implies integrability; `hint` uses this. In this proof the named argument `μ` is the integration measure and not a chemical potential.

```lean
/-- The Fermi integral of first order: `x / (1 + exp x)` integrates to `π² / 12` over
the positive half-line. -/
theorem fermi_integral : ∫ x in Ioi (0 : ℝ), x / (1 + Real.exp x) = π ^ 2 / 12 := by
  have hI : ∀ n : ℕ, ∫ x in Ioi (0 : ℝ), x * Real.exp (-(((n : ℝ) + 1) * x))
      = 1 / ((n : ℝ) + 1) ^ 2 := by
    intro n
    have h := Real.integral_rpow_mul_exp_neg_mul_Ioi (a := 2) (r := (n : ℝ) + 1)
      (by norm_num) (by positivity)
    rw [show (2 : ℝ) - 1 = 1 by norm_num, Real.Gamma_two, mul_one, Real.rpow_two, div_pow,
      one_pow] at h
    simpa only [Real.rpow_one] using h
  have hint : ∀ n : ℕ, Integrable (fun x : ℝ => x * Real.exp (-(((n : ℝ) + 1) * x)))
      (volume.restrict (Ioi 0)) := by
    intro n
    by_contra h
    have h0 := hI n
    rw [integral_undef h] at h0
    have : 0 < 1 / ((n : ℝ) + 1) ^ 2 := by positivity
    linarith
  have hn : ∀ n : ℕ, ∫ x in Ioi (0 : ℝ), ‖(-1 : ℝ) ^ n * (x * Real.exp (-(((n : ℝ) + 1) * x)))‖
      = 1 / ((n : ℝ) + 1) ^ 2 := by
    intro n
    rw [← hI n]
    refine setIntegral_congr_fun measurableSet_Ioi (fun x hx => ?_)
    have hx' : 0 < x := hx
    simp only [norm_mul, norm_pow, norm_neg, norm_one, one_pow, one_mul, Real.norm_eq_abs]
    rw [abs_of_pos hx', abs_of_pos (Real.exp_pos _)]
  have hsum : Summable (fun n : ℕ => 1 / ((n : ℝ) + 1) ^ 2) := by
    simpa using (summable_nat_add_iff 1).mpr hasSum_zeta_two.summable
  -- integrate the expansion in powers of exp (-x) term by term
  have hs := hasSum_integral_of_summable_integral_norm (μ := volume.restrict (Ioi (0 : ℝ)))
    (F := fun (n : ℕ) (x : ℝ) => (-1 : ℝ) ^ n * (x * Real.exp (-(((n : ℝ) + 1) * x))))
    (fun n => (hint n).const_mul _) ((summable_congr hn).mpr hsum)
  simp only [integral_const_mul, hI, mul_one_div] at hs
  rw [← hs.unique alternating_sum]
  refine setIntegral_congr_fun measurableSet_Ioi (fun x hx => ?_)
  have hx' : 0 < x := hx
  have hr : |-Real.exp (-x)| < 1 := by
    rw [abs_neg, abs_of_pos (Real.exp_pos _)]
    exact Real.exp_lt_one_iff.mpr (by linarith)
  have hgeo := (hasSum_geometric_of_abs_lt_one hr).mul_left (x * Real.exp (-x))
  have hterm : ∀ n : ℕ, (-1 : ℝ) ^ n * (x * Real.exp (-(((n : ℝ) + 1) * x)))
      = x * Real.exp (-x) * (-Real.exp (-x)) ^ n := by
    intro n
    have h : Real.exp (-(((n : ℝ) + 1) * x)) = Real.exp (-x) ^ n * Real.exp (-x) := by
      rw [← Real.exp_nat_mul, ← Real.exp_add]
      congr 1
      ring
    rw [h, neg_pow (Real.exp (-x))]
    ring
  have h1 : Real.exp x * Real.exp (-x) = 1 := by rw [← Real.exp_add]; simp
  simp only [hterm]
  rw [hgeo.tsum_eq, sub_neg_eq_add, ← div_eq_mul_inv,
    div_eq_div_iff (by positivity) (by positivity)]
  linear_combination -x * h1
```

## (c) Electrons above and holes below

For $T>0$ and $x=(E-\mu)/T$, show that
$$(E-\mu)\bigl(f_{T,\mu}(E)-\theta_\mu(E)\bigr)=T\,\frac{|x|}{1+e^{|x|}}.$$

If $x>0$, the step is zero and the left side is $Tx/(1+e^x)$. If $x\le0$, the step is one and
$$f_{T,\mu}-1=-\frac{e^x}{1+e^x}=-\frac1{1+e^{-x}}.$$
Multiplying by $Tx=-T|x|$ gives the claim. A missing electron below $\mu$ thus counts as a positive excitation energy.

The Lean proof splits into the same cases with `rcases le_or_gt x 0`. For $x\le0$, the rewritten `h3` is the identity $1/(1+e^x)+1/(1+e^{-x})=1$.

```lean
/-- For `T > 0`, the energy counted from `μ` times the change of occupation from the
zero-temperature step equals `T` times `excitation` at the reduced energy `(E - μ) / T`. -/
theorem particle_hole {T : ℝ} (hT : 0 < T) (μ E : ℝ) :
    (E - μ) * (fermi T μ E - filled μ E) = T * excitation ((E - μ) / T) := by
  obtain ⟨x, hx⟩ : ∃ x, x = (E - μ) / T := ⟨_, rfl⟩
  have hE : E - μ = T * x := by
    rw [hx]
    exact (mul_div_cancel₀ _ hT.ne').symm
  rw [fermi, excitation, ← hx, hE]
  rcases le_or_gt x 0 with h | h
  · have hf : E ≤ μ := by nlinarith [mul_nonneg hT.le (neg_nonneg.mpr h)]
    have h1 : Real.exp x * Real.exp (-x) = 1 := by rw [← Real.exp_add]; simp
    have h2 : 1 / (1 + Real.exp (-x)) = Real.exp x / (1 + Real.exp x) := by
      rw [div_eq_div_iff (by positivity) (by positivity)]
      linear_combination -h1
    have h3 : 1 / (1 + Real.exp x) + Real.exp x / (1 + Real.exp x) = 1 := by
      rw [← add_div, div_self (by positivity)]
    rw [← h2] at h3
    rw [filled, if_pos hf, abs_of_nonpos h]
    linear_combination (T * x) * h3
  · have hf : ¬E ≤ μ := not_le.mpr (by linarith [mul_pos hT h])
    rw [filled, if_neg hf, abs_of_pos h]
    ring
```

## (d) Thermal energy of one reservoir

For $T>0$, show that the following integral converges and that
$$\int_{-\infty}^{\infty}(E-\mu)\bigl(f_{T,\mu}(E)-\theta_\mu(E)\bigr)dE=\frac{\pi^2}{6}T^2.$$

Insert (c) and substitute $E=\mu+Tx$, $dE=T\,dx$:
$$T^2\int_{-\infty}^{\infty}\frac{|x|}{1+e^{|x|}}dx=2T^2\int_0^\infty\frac{x}{1+e^x}dx=2T^2\,\frac{\pi^2}{12}.$$
This is the energy gained on heating from zero temperature at fixed $\mu$, for one level per unit energy.

The doubling is `integral_comp_abs`, the shift `integral_sub_right_eq_self` and the rescaling `Measure.integral_comp_div`. Integrability again follows from the nonzero value.

```lean
/-- For one level per unit energy on the whole energy axis, heating a reservoir from zero
temperature to `T > 0` at fixed chemical potential adds the energy `π² T² / 6`, counted from `μ`;
the integral converges. -/
theorem thermal_energy {T : ℝ} (hT : 0 < T) (μ : ℝ) :
    Integrable (fun E => (E - μ) * (fermi T μ E - filled μ E)) ∧
    ∫ E, (E - μ) * (fermi T μ E - filled μ E) = π ^ 2 / 6 * T ^ 2 := by
  have i0 : ∫ x, excitation x = π ^ 2 / 6 :=
    (integral_comp_abs (f := fun x => x / (1 + Real.exp x))).trans
      (by simp only [fermi_integral]; ring)
  have hi : ∫ E, (E - μ) * (fermi T μ E - filled μ E) = π ^ 2 / 6 * T ^ 2 := by
    simp only [particle_hole hT]
    rw [integral_const_mul, integral_sub_right_eq_self (fun x => excitation (x / T)) μ,
      Measure.integral_comp_div excitation T, i0, abs_of_pos hT, smul_eq_mul]
    ring
  refine ⟨?_, hi⟩
  -- a non-integrable function would have integral zero in Lean
  by_contra h
  rw [integral_undef h] at hi
  have : 0 < π ^ 2 / 6 * T ^ 2 := by positivity
  linarith
```

## (e) The heat current

For $T_h,T_c>0$, show that the current integral converges and that
$$\int_{-\infty}^{\infty}(E-\mu)(f_h-f_c)\,dE=\frac{\pi^2}{6}\,(T_h^2-T_c^2).$$

Write $f_h-f_c=(f_h-\theta_\mu)-(f_c-\theta_\mu)$ and apply (d) to each term. Both terms are integrable, so their integrals may be subtracted. In Lean the regrouping is `e` and the subtraction is `integral_sub`.

A numerical Landauer calculation for non-interacting electrons can compute the transmission on an energy grid and integrate it against $(E-\mu)(f_h-f_c)$. Where the transmission equals one throughout the thermal window, with $T_h=0.03$ eV and $T_c=0.02$ eV, the integral is about $8.2\times10^{-4}\ \mathrm{eV}^2$; dividing by $h$ gives the power.

```lean
/-- Planck's constant times the ballistic heat current of one open channel, written as an integral
over energy, between reservoirs at positive temperatures and a common chemical potential: the
integral converges and equals `(π² / 6) (Th² - Tc²)`. -/
theorem heat_current {Th Tc : ℝ} (hh : 0 < Th) (hc : 0 < Tc) (μ : ℝ) :
    Integrable (fun E => (E - μ) * (fermi Th μ E - fermi Tc μ E)) ∧
    ∫ E, (E - μ) * (fermi Th μ E - fermi Tc μ E) = π ^ 2 / 6 * (Th ^ 2 - Tc ^ 2) := by
  obtain ⟨hA, iA⟩ := thermal_energy hh μ
  obtain ⟨hC, iC⟩ := thermal_energy hc μ
  -- measure both occupations from the same filled Fermi sea
  have e : (fun E => (E - μ) * (fermi Th μ E - fermi Tc μ E))
      = fun E => (E - μ) * (fermi Th μ E - filled μ E)
        - (E - μ) * (fermi Tc μ E - filled μ E) := by
    funext E
    ring
  rw [e]
  refine ⟨hA.sub hC, ?_⟩
  rw [integral_sub hA hC, iA, iC]
  ring
```

## (f) Energies counted from zero

For $T_h,T_c>0$ and $\mu=0$, show that the integral below converges and that
$$\int_{-\infty}^{\infty}E\left(\frac1{1+e^{E/T_h}}-\frac1{1+e^{E/T_c}}\right)dE=\frac{\pi^2}{6}(T_h^2-T_c^2).$$

Set $\mu=0$ in (e); Lean unfolds `fermi` and simplifies.

Temperatures of opposite sign must be excluded. For $T_h=1$ and $T_c=-1$ the integrand is $-E\tanh(E/2)$, whose magnitude grows like $|E|$, so it is not integrable.

```lean
/-- At zero chemical potential and positive temperatures, `E (f_h - f_c)` is integrable
with integral `(π² / 6) (Th² - Tc²)`. -/
theorem heat_current_zero {Th Tc : ℝ} (hh : 0 < Th) (hc : 0 < Tc) :
    Integrable (fun E => E * (1 / (1 + Real.exp (E / Th)) - 1 / (1 + Real.exp (E / Tc)))) ∧
    ∫ E, E * (1 / (1 + Real.exp (E / Th)) - 1 / (1 + Real.exp (E / Tc)))
      = π ^ 2 / 6 * (Th ^ 2 - Tc ^ 2) := by
  have h := heat_current hh hc 0
  simp only [fermi, sub_zero] at h
  exact h
```

## (g) Response to the hot temperature

Keep $T_c>0$ and $\mu$ fixed. Show that at $T_h=T>0$
$$\frac{d}{dT_h}\int_{-\infty}^{\infty}(E-\mu)(f_h-f_c)\,dE=\frac{\pi^2}{3}\,T.$$

By (e) the integral is $\frac{\pi^2}{6}(T_h^2-T_c^2)$ for every positive $T_h$, in particular near $T$, and differentiation gives the result. At $T_c=T$, dividing this derivative by $h$ gives the linear-response thermal conductance of the open channel, $\pi^2k_B^2T/(3h)$ with the Boltzmann constant $k_B$ restored.

`HasDerivAt` states the derivative at a point. The proof differentiates the polynomial, then transfers the result with `congr_of_eventuallyEq`, which needs the two functions to agree only near $T$.

```lean
/-- At positive temperatures the heat-current integral (Planck's constant times the current) has
derivative `(π² / 3) T` with respect to the hot temperature, taken at the value `T`. -/
theorem thermal_conductance {T Tc : ℝ} (hT : 0 < T) (hc : 0 < Tc) (μ : ℝ) :
    HasDerivAt (fun t => ∫ E, (E - μ) * (fermi t μ E - fermi Tc μ E)) (π ^ 2 / 3 * T) T := by
  have h : HasDerivAt (fun t : ℝ => π ^ 2 / 6 * (t ^ 2 - Tc ^ 2)) (π ^ 2 / 3 * T) T :=
    (((hasDerivAt_pow 2 T).sub_const (Tc ^ 2)).const_mul (π ^ 2 / 6)).congr_deriv (by
      rw [show 2 - 1 = 1 from rfl, pow_one]
      push_cast
      ring)
  refine h.congr_of_eventuallyEq ?_
  filter_upwards [lt_mem_nhds hT] with t ht
  exact (heat_current ht hc μ).2

end

end BallisticHeatCurrent
```

```lean
#print axioms BallisticHeatCurrent.heat_current
-- 'BallisticHeatCurrent.heat_current' depends on axioms: [propext, Classical.choice, Quot.sound]
#print axioms BallisticHeatCurrent.heat_current_zero
-- 'BallisticHeatCurrent.heat_current_zero' depends on axioms: [propext, Classical.choice, Quot.sound]
#print axioms BallisticHeatCurrent.thermal_conductance
-- 'BallisticHeatCurrent.thermal_conductance' depends on axioms: [propext, Classical.choice, Quot.sound]
```
